import Mathlib

/-!
# Relaxation rates of donor–acceptor pairing, A + B ⇌ C ⇌ D

In a uniform, closed semiconductor crystal, a mobile donor A and a fixed acceptor B form a loose pair C, which converts into a tight pair D: A + B ⇌ C ⇌ D. Both steps follow mass action with constant rate constants, f1 (forward) and b1 (backward) for the first step, f2 and b2 for the second. Charge states stay fixed.

With the first step alone, Ae and Be are the equilibrium concentrations of A and B, x is their common deviation from equilibrium, x0 its initial value and xt its value at time t. The rate lam is f1·(Ae + Be) + b1.

For both steps, linearised about equilibrium, sm is the sum of the equilibrium concentrations of A and B. PS = f1·sm + b1 and QS = f2 + b2 are the relaxation rates of the first and second step alone, and DS is the product of the two coupled relaxation rates.
-/

open Real

namespace RelaxationRatesOfDonorAcceptorPairing

/-- With the equilibrium concentration of C equal to f1·Ae·Be/b1, the mass-action rate of change of A in the first step alone equals −(f1·(Ae + Be) + b1)·x − f1·x². -/
theorem first_step_rate_law_in_deviation (f1 b1 Ae Be x : ℝ) (hf1 : 0 < f1) (hb1 : 0 < b1) (hAe : 0 < Ae) (hBe : 0 < Be)
    (hx : 0 < x) :
    (-f1) * (Ae + x) * (Be + x) + b1 * (f1 * Ae * Be / b1 - x) = (-(f1 * (Ae + Be) + b1)) * x - f1 * x ^ 2 := by
  field_simp
  ring

/-- The explicit expression for the deviation as a function of time, with initial value x0, has the time derivative −lam·xt − f1·xt². It therefore satisfies the full rate equation of the first step, including the quadratic term. -/
theorem explicit_decay_satisfies_first_step_rate_equation (f1 b1 Ae Be t x0 lam xt : ℝ) (hf1 : 0 < f1) (hb1 : 0 < b1) (hAe : 0 < Ae) (hBe : 0 < Be)
    (ht : 0 < t) (hx0 : 0 < x0) (hne : 1 + f1 * x0 / lam * (1 - exp ((-lam) * t)) ≠ 0)
    (hne1 : 1 + f1 * x0 / (f1 * (Ae + Be) + b1) * (1 - exp ((-(f1 * (Ae + Be) + b1)) * t)) ≠ 0)
    (elam : lam = f1 * (Ae + Be) + b1)
    (ext : xt = x0 * exp ((-lam) * t) / (1 + f1 * x0 / lam * (1 - exp ((-lam) * t)))) :
    deriv (fun t ↦ x0 * exp ((-(f1 * (Ae + Be) + b1)) * t) / (1 + f1 * x0 / (f1 * (Ae + Be) + b1) * (1 - exp ((-(f1 * (Ae + Be) + b1)) * t)))) t = (-lam) * xt - f1 * xt ^ 2 := by
  subst ext elam
  have hder : HasDerivAt (fun t ↦ x0 * exp ((-(f1 * (Ae + Be) + b1)) * t) / (1 + f1 * x0 / (f1 * (Ae + Be) + b1) * (1 - exp ((-(f1 * (Ae + Be) + b1)) * t)))) _ t :=
    (((hasDerivAt_id' _).const_mul (-(f1 * (Ae + Be) + b1))).exp.const_mul x0).fun_div (((((hasDerivAt_id' _).const_mul (-(f1 * (Ae + Be) + b1))).exp.const_sub 1).const_mul (f1 * x0 / (f1 * (Ae + Be) + b1))).const_add 1) hne1
  rw [hder.deriv]
  field_simp

/-- The characteristic polynomial λ² − (PS + QS)·λ + DS of the coupled steps takes the value −b1·f2 at λ = PS, the relaxation rate of the first step alone. -/
theorem characteristic_polynomial_at_first_step_rate (f1 b1 f2 b2 sm DS PS QS : ℝ) (hf1 : 0 < f1) (hb1 : 0 < b1) (hf2 : 0 < f2) (hb2 : 0 < b2)
    (hsm : 0 < sm) (eDS : DS = f1 * sm * (f2 + b2) + b1 * b2) (ePS : PS = f1 * sm + b1)
    (eQS : QS = f2 + b2) :
    PS ^ 2 - (PS + QS) * PS + DS = (-b1) * f2 := by
  subst eQS ePS eDS
  ring

/-- The same characteristic polynomial also takes the value −b1·f2 at λ = QS, the relaxation rate of the second step alone. -/
theorem characteristic_polynomial_at_second_step_rate (f1 b1 f2 b2 sm DS PS QS : ℝ) (hf1 : 0 < f1) (hb1 : 0 < b1) (hf2 : 0 < f2) (hb2 : 0 < b2)
    (hsm : 0 < sm) (eDS : DS = f1 * sm * (f2 + b2) + b1 * b2) (ePS : PS = f1 * sm + b1)
    (eQS : QS = f2 + b2) :
    QS ^ 2 - (PS + QS) * QS + DS = (-b1) * f2 := by
  subst eQS ePS eDS
  ring

/-- The product of the two coupled relaxation rates, divided by the relaxation rate of the first step alone, equals the pre-equilibrium slow rate b2 + f2·K·sm/(1 + K·sm), where K = f1/b1 is the equilibrium constant of the first step. -/
theorem rate_product_div_first_step_rate_eq_pre_equilibrium_rate (f1 b1 f2 b2 sm DS PS : ℝ) (hf1 : 0 < f1) (hb1 : 0 < b1) (hf2 : 0 < f2) (hb2 : 0 < b2)
    (hsm : 0 < sm) (eDS : DS = f1 * sm * (f2 + b2) + b1 * b2) (ePS : PS = f1 * sm + b1) :
    DS / PS = b2 + f2 * (f1 / b1) * sm / (1 + f1 / b1 * sm) := by
  subst ePS eDS
  field_simp
  ring

end RelaxationRatesOfDonorAcceptorPairing
